import Mathlib

/-!
# Growth of necks on a metal filament by surface diffusion

A long metal filament of radius r has isotropic boundary energy, and its atoms diffuse along its surface. Round necks of small amplitude and wavelength λ then grow exponentially at the rate (B/r⁴)x²(1 − x²), where x = 2πr/λ and the coefficient B does not depend on r. The largest rate is B/(4r⁴). If the fastest pattern starts with amplitude ai, the linear growth law, extrapolated until the amplitude equals r, gives the time (4/B) r⁴ ln(r/ai). The theorem on this time leaves out the constant factor 4/B; log is the natural logarithm. The local exponent of a function f(r) is r f′(r)/f(r), with the derivative taken with respect to r at fixed ai.
-/

open Real

namespace GrowthOfNecksOnAMetal

/-- At fixed starting amplitude ai ≠ r, the extrapolated time, proportional to r⁴ ln(r/ai), has the local exponent 4 + 1/ln(r/ai) in the filament radius r. -/
theorem local_exponent_of_extrapolated_time (r ai : ℝ) (hr : 0 < r) (hai : 0 < ai) (hne : r ^ 4 * log (r / ai) ≠ 0)
    (hne1 : log (r / ai) ≠ 0) :
    r * deriv (fun r ↦ r ^ 4 * log (r / ai)) r / (r ^ 4 * log (r / ai)) = 4 + 1 / log (r / ai) := by
  have hder : HasDerivAt (fun r ↦ r ^ 4 * log (r / ai)) _ r :=
    ((hasDerivAt_id' _).fun_pow 4).fun_mul (((hasDerivAt_id' _).div_const ai).log (by positivity))
  rw [hder.deriv]
  field_simp
  ring

/-- The growth rate of round necks relative to the largest rate, 4x²(1 − x²), equals 1 − (1 − 2x²)². -/
theorem relative_growth_rate_eq_one_sub_sq (x : ℝ) (hx : 0 < x) :
    4 * x ^ 2 * (1 - x ^ 2) = 1 - (1 - 2 * x ^ 2) ^ 2 := by
  ring

end GrowthOfNecksOnAMetal
